import Mathlib

/-!
# Electrical width of a conducting line with varying width

A straight line in a film of uniform sheet resistance carries a current between two voltage taps. Its width varies slowly along its length, and the current is taken to flow along the line with uniform density across each section. The slices of the line are then resistances in series, and the electrical width, which is the width of a uniform line with the same resistance, length and sheet resistance, is the harmonic mean of the width along the line.

In the theorems, m is the mean width. In the first, w is the local deviation of the width from m, so that the local width is m + w. In the second, the line has only two widths, m + d and m − d, each over half of the length between the taps, and d is the standard deviation of the width.
-/

open Real

namespace ElectricalWidthOfAConductingLine

/-- The inverse of the local width m + w equals 1/m − w/m² plus the exact remainder w²/(m²(m + w)). The deviation w is taken as positive here. -/
theorem inverse_width_eq_linear_part_add_remainder (m w : ℝ) (hm : 0 < m) (hw : 0 < w) :
    1 / (m + w) = 1 / m - w / m ^ 2 + w ^ 2 / (m ^ 2 * (m + w)) := by
  field_simp
  ring

/-- For a line with width m + d over one half of its length and m − d over the other, the harmonic mean of the width is exactly m(1 − d²/m²). -/
theorem electrical_width_of_two_width_line (m d : ℝ) (hm : 0 < m) (hd : 0 < d) (hne : (1 / (m + d) + 1 / (m - d)) / 2 ≠ 0)
    (hne1 : m - d ≠ 0) :
    1 / ((1 / (m + d) + 1 / (m - d)) / 2) = m * (1 - d ^ 2 / m ^ 2) := by
  grind

end ElectricalWidthOfAConductingLine
